import Mathlib

/-!
# Hole occupation of a trap during an injection pulse

A forward-bias pulse injects holes into the n-type base of a 4H-SiC pin diode, which contains centres with two charge states. A centre is hole-occupied when its electron is absent, and electron-occupied otherwise. The free-carrier densities are uniform, and constant from time 0 on. f is the hole-occupied fraction of the centres at time t, and f0 is its value at time 0. a is the rate at which an electron-occupied centre captures a hole, b the rate at which a hole-occupied centre captures an electron. Emission is neglected at first; later gn and gp are the emission rates of electrons and holes.

In terms of densities, a = u·x and b = v·(N + x), where u and v are the capture coefficients for holes and electrons, x is the free hole density and N the net donor density. The free electron density N + x follows from neutrality with negligible trapped charge.
-/

open Real

namespace HoleOccupationOfATrapDuring

/-- The exponential approach of the hole-occupied fraction to a/(a + b) at the rate a + b satisfies the capture balance df/dt = a(1 − f) − b f. -/
theorem hole_occupation_satisfies_capture_balance (a b t f0 f : ℝ) (ha : 0 < a) (hb : 0 < b) (ht : 0 < t) (hf0 : 0 < f0)
    (ef : f = a / (a + b) + (f0 - a / (a + b)) * exp ((-(a + b)) * t)) :
    deriv (fun t ↦ a / (a + b) + (f0 - a / (a + b)) * exp ((-(a + b)) * t)) t = a * (1 - f) - b * f := by
  subst ef
  have hder : HasDerivAt (fun t ↦ a / (a + b) + (f0 - a / (a + b)) * exp ((-(a + b)) * t)) _ t :=
    (((hasDerivAt_id' _).const_mul (-(a + b))).exp.const_mul (f0 - a / (a + b))).const_add (a / (a + b))
  rw [hder.deriv]
  field_simp
  ring

/-- At time 0 the exponential expression for the hole-occupied fraction equals the initial fraction f0. -/
theorem hole_occupation_at_time_zero (a b f0 : ℝ) (ha : 0 < a) (hb : 0 < b) (hf0 : 0 < f0) :
    a / (a + b) + (f0 - a / (a + b)) * exp ((-(a + b)) * 0) = f0 := by
  norm_num

/-- The derivative of the plateau occupation u·x/(u·x + v·(N + x)) with respect to the free hole density x is u·v·N/(u·x + v·(N + x))². -/
theorem deriv_plateau_occupation_wrt_hole_density (u v x N : ℝ) (hu : 0 < u) (hv : 0 < v) (hx : 0 < x) (hN : 0 < N) :
    deriv (fun x ↦ u * x / (u * x + v * (N + x))) x = u * v * N / (u * x + v * (N + x)) ^ 2 := by
  have hder : HasDerivAt (fun x ↦ u * x / (u * x + v * (N + x))) _ x :=
    ((hasDerivAt_id' _).const_mul u).fun_div (((hasDerivAt_id' _).const_mul u).fun_add (((hasDerivAt_id' _).const_add N).const_mul v)) (by positivity)
  rw [hder.deriv]
  ring

/-- The plateau occupation with emission, (a + gn)/(a + b + gn + gp), differs from the plateau f∞ = a/(a + b) without emission by [gn(1 − f∞) − gp f∞]/(a + b + gn + gp). -/
theorem plateau_shift_due_to_emission (a b gn gp : ℝ) (ha : 0 < a) (hb : 0 < b) (hgn : 0 < gn) (hgp : 0 < gp) :
    (a + gn) / (a + b + gn + gp) - a / (a + b) = (gn * (1 - a / (a + b)) - gp * a / (a + b)) / (a + b + gn + gp) := by
  field_simp
  ring

end HoleOccupationOfATrapDuring
